import Mathlib

/-!
# Two steps for the leading bridge diagram of the Gaussian-core fluid

A classical fluid with number density ρ and inverse temperature β has the pair potential ε exp(−d²/R²) at distance d, with ε > 0. It is expanded in βε at fixed a = π^(3/2) βε ρR³. The leading bridge diagram has five bonds, joining two field points to each other and to two roots. The roots are a distance r apart; x and z are the field points' coordinates along the axis through the roots, measured from their midpoint. To lowest order, bare bonds are Gaussians, so squared bond lengths add in the exponent.

Renormalised bonds are sums of chains of bare bonds, with Fourier transform −φ(w)/ρ, where φ(w) = a exp(−w²)/(1 + a exp(−w²)) and w is the wave number times R/2. Analytic continuation from a < 1 to all a > 0 is assumed. For coinciding roots, the renormalised diagram involves the integral of wφ(w).
-/

open Real

namespace TwoStepsForTheLeadingBridge

/-- With the roots at ±r/2 and the field points at axial coordinates x and z, the squared axial components of the five bonds add up to r² + 3x² + 3z² − 2xz. -/
theorem sum_of_squared_axial_bond_components (r x z : ℝ) (hr : 0 < r) :
    (x - r / 2) ^ 2 + (x + r / 2) ^ 2 + (z - r / 2) ^ 2 + (z + r / 2) ^ 2 + (x - z) ^ 2 = r ^ 2 + 3 * x ^ 2 + 3 * z ^ 2 - 2 * x * z := by
  ring

/-- For a > 0 and w > 0, the derivative of −(1/2) ln(1 + a exp(−w²)) with respect to w is wφ(w) = w a exp(−w²)/(1 + a exp(−w²)). -/
theorem antiderivative_of_wave_number_times_chain_sum (w a : ℝ) (hw : 0 < w) (ha : 0 < a) :
    deriv (fun w ↦ (-log (1 + a * exp (-w ^ 2))) / 2) w = w * a * exp (-w ^ 2) / (1 + a * exp (-w ^ 2)) := by
  have hder : HasDerivAt (fun w ↦ (-log (1 + a * exp (-w ^ 2))) / 2) _ w :=
    (((((hasDerivAt_id' _).fun_pow 2).fun_neg.exp.const_mul a).const_add 1).log (by positivity)).fun_neg.div_const 2
  rw [hder.deriv]
  ring

end TwoStepsForTheLeadingBridge
